import Mathlib

/-!
# Cost per good bit and optimal number of planes in a crosspoint memory stack

A crosspoint memory stack has L planes, with L treated as a positive real number. Every stack started costs C0 + C1·L, where C0 is the shared cost and C1 the cost of each plane. Each plane stores B bits. Its number of fatal defects is Poisson distributed with mean a, independently of the other planes. A stack is good only if no plane has a fatal defect; otherwise all its bits are discarded. The shared part causes no yield loss. The yield is therefore exp(−a·L), and the expected cost per good bit is (C0 + C1·L)·exp(a·L)/(B·L). The ratio r is C1/C0. Lr is the number of planes that minimises the cost per good bit, and ms = r·Lr is the cost of all planes divided by the shared cost at that optimum.
-/

open Real

namespace CostPerGoodBitAndOptimal

/-- The derivative of the logarithm of the cost per good bit with respect to the number of planes L is a − C0/(L·(C0 + C1·L)). -/
theorem deriv_log_cost_per_good_bit (L C0 C1 a B : ℝ) (hL : 0 < L) (hC0 : 0 < C0) (hC1 : 0 < C1) (ha : 0 < a) (hB : 0 < B) :
    deriv (fun L ↦ log ((C0 + C1 * L) * exp (a * L) / (B * L))) L = a - C0 / (L * (C0 + C1 * L)) := by
  have hder : HasDerivAt (fun L ↦ log ((C0 + C1 * L) * exp (a * L) / (B * L))) _ L :=
    (((((hasDerivAt_id' _).const_mul C1).const_add C0).fun_mul ((hasDerivAt_id' _).const_mul a).exp).fun_div ((hasDerivAt_id' _).const_mul B) (by positivity)).log (by positivity)
  rw [hder.deriv]
  field_simp
  ring

/-- The reciprocal of the probability 1 − exp(−a) that a plane has at least one fatal defect equals 1 + 1/(exp(a) − 1). -/
theorem inv_plane_failure_probability_eq (a : ℝ) (ha : 0 < a) (hne : 1 - exp (-a) ≠ 0) (hne1 : exp a - 1 ≠ 0) :
    1 / (1 - exp (-a)) = 1 + 1 / (exp a - 1) := by
  simp only [Real.exp_add, Real.exp_sub, Real.exp_neg]
  field_simp
  ring

/-- At fixed cost ratio r, the logarithmic derivative of the optimal number of planes with respect to the defect mean a, d ln Lr/d ln a, is −(1 + ms)/(1 + 2·ms). -/
theorem optimal_planes_log_sensitivity_to_defect_mean (a r ms Lr : ℝ) (ha : 0 < a) (hr : 0 < r) (hne : Lr ≠ 0) (hne1 : 1 + 2 * ms ≠ 0)
    (ems : ms = (√(1 + 4 * r / a) - 1) / 2) (eLr : Lr = ms / r) :
    a * deriv (fun a ↦ (√(1 + 4 * r / a) - 1) / 2 / r) a / Lr = (-(1 + ms)) / (1 + 2 * ms) := by
  subst eLr ems
  have hder : HasDerivAt (fun a ↦ (√(1 + 4 * r / a) - 1) / 2 / r) _ a :=
    ((((((hasDerivAt_const _ (4 * r)).fun_div (hasDerivAt_id' _) (by positivity)).const_add 1).sqrt (by positivity)).sub_const 1).div_const 2).div_const r
  rw [hder.deriv]
  grind

/-- At fixed defect mean a, the logarithmic derivative of the optimal number of planes with respect to the cost ratio r, d ln Lr/d ln r, is −ms/(1 + 2·ms). -/
theorem optimal_planes_log_sensitivity_to_cost_ratio (a r ms Lr : ℝ) (ha : 0 < a) (hr : 0 < r) (hne : Lr ≠ 0) (hne1 : 1 + 2 * ms ≠ 0)
    (ems : ms = (√(1 + 4 * r / a) - 1) / 2) (eLr : Lr = ms / r) :
    r * deriv (fun r ↦ (√(1 + 4 * r / a) - 1) / 2 / r) r / Lr = (-ms) / (1 + 2 * ms) := by
  subst eLr ems
  have hder : HasDerivAt (fun r ↦ (√(1 + 4 * r / a) - 1) / 2 / r) _ r :=
    (((((((hasDerivAt_id' _).const_mul 4).div_const a).const_add 1).sqrt (by positivity)).sub_const 1).div_const 2).fun_div (hasDerivAt_id' _) (by positivity)
  rw [hder.deriv]
  grind

end CostPerGoodBitAndOptimal
